import Mathlib

/-!
# Symmetric and Landau gauges for a hydrogen 2p trial function in a magnetic field

Hydrogen (atomic units, fixed nucleus, no spin) lies in a uniform magnetic field B along z. The electron has transverse coordinates x and y, and rho2 = x² + y² is its squared distance from the z axis. The theorems take B, x and y positive. The symmetric gauge is a_S = (−By/2, Bx/2, 0), the Landau gauge is a_L = (0, Bx, 0), and the gauge function is χ = Bxy/2.

The trial function Ψ = (x + iy)e^(−r/2), with r the distance from the nucleus, is intended for the symmetric gauge. Using it in the Landau gauge without the factor e^(−iχ) raises the variational energy by the mean of |∇χ|²/2 and makes the local energy complex. The energy variance then adds two parts, taken as given: the variance of the real part, B²/8 + 3B³ + 72B⁴, and the mean squared imaginary part, 15B²/56.
-/

open Real

namespace SymmetricAndLandauGaugesForA

/-- For the trial function used in the Landau gauge without the gauge phase, the real-part contribution B²/8 + 3B³ + 72B⁴ and the imaginary-part contribution 15B²/56 to the energy variance add up to 11B²/28 + 3B³ + 72B⁴. -/
theorem variance_parts_sum_without_gauge_phase (B : ℝ) (hB : 0 < B) :
    B ^ 2 / 8 + 3 * B ^ 3 + 72 * B ^ 4 + 15 * B ^ 2 / 56 = 11 * B ^ 2 / 28 + 3 * B ^ 3 + 72 * B ^ 4 := by
  ring

/-- The x component −By/2 of the symmetric-gauge vector potential plus ∂χ/∂x, with χ = Bxy/2, equals 0, the x component in the Landau gauge. -/
theorem symmetric_to_landau_gauge_x_component (x y B : ℝ) (hx : 0 < x) (hy : 0 < y) (hB : 0 < B) :
    (-B) * y / 2 + deriv (fun x ↦ B * x * y / 2) x = 0 := by
  have hder : HasDerivAt (fun x ↦ B * x * y / 2) _ x :=
    (((hasDerivAt_id' _).const_mul B).mul_const y).div_const 2
  rw [hder.deriv]
  ring

/-- The y component Bx/2 of the symmetric-gauge vector potential plus ∂χ/∂y, with χ = Bxy/2, equals Bx, the y component in the Landau gauge. -/
theorem symmetric_to_landau_gauge_y_component (x y B : ℝ) (hx : 0 < x) (hy : 0 < y) (hB : 0 < B) :
    B * x / 2 + deriv (fun y ↦ B * x * y / 2) y = B * x := by
  have hder : HasDerivAt (fun y ↦ B * x * y / 2) _ y :=
    ((hasDerivAt_id' _).const_mul (B * x)).div_const 2
  rw [hder.deriv]
  ring

/-- Half the squared gradient of the gauge function χ = Bxy/2, that is ((∂χ/∂x)² + (∂χ/∂y)²)/2, equals B²·rho2/8, where rho2 = x² + y². -/
theorem half_squared_gradient_of_gauge_function (x y B rho2 : ℝ) (hx : 0 < x) (hy : 0 < y) (hB : 0 < B) (erho2 : rho2 = x ^ 2 + y ^ 2) :
    ((deriv (fun x ↦ B * x * y / 2) x) ^ 2 + (deriv (fun y ↦ B * x * y / 2) y) ^ 2) / 2 = B ^ 2 * rho2 / 8 := by
  subst erho2
  have hder1 : HasDerivAt (fun x ↦ B * x * y / 2) _ x :=
    (((hasDerivAt_id' _).const_mul B).mul_const y).div_const 2
  have hder2 : HasDerivAt (fun y ↦ B * x * y / 2) _ y :=
    ((hasDerivAt_id' _).const_mul (B * x)).div_const 2
  rw [hder1.deriv, hder2.deriv]
  ring

end SymmetricAndLandauGaugesForA
